import Mathlib

/-!
# Ion fall and potential curvature in a sloping collisionless sheath

Ions cross an electron-free, collisionless sheath to a flat wafer. They start at rest at the sheath edge, where the electric field is zero. The sheath voltage is steady and uniform, and the thickness varies slowly along the wafer. The potential follows the Child law with the local thickness: its magnitude relative to the edge grows as u^(4/3).

L is the local sheath thickness, and tau is the time since the ion left the edge, divided by its total fall time. This fall time is 3L divided by the arrival speed, and the ion's distance from the edge is L·tau³. u is the distance from the edge divided by the local thickness. In the factor (3 − 2), the 3 is the thickness times its second lateral derivative, divided by the squared slope of the edge, for a current density linear in the lateral coordinate.
-/

open Real

namespace IonFallAndPotentialCurvatureIn

/-- An ion whose distance from the sheath edge is L·tau³ moves toward the wafer at tau² times its arrival speed. -/
theorem ion_speed_over_arrival_speed_eq_tau_sq (L tau : ℝ) (hL : 0 < L) (htau : 0 < tau) :
    deriv (fun tau ↦ L * tau ^ 3) tau / (3 * L) = tau ^ 2 := by
  have hder : HasDerivAt (fun tau ↦ L * tau ^ 3) _ tau :=
    ((hasDerivAt_id' _).fun_pow 3).const_mul L
  rw [hder.deriv]
  field_simp
  ring

/-- For a current density that varies linearly along the wafer, the ratio of the lateral to the vertical second derivative of the potential, divided by the squared slope of the sheath edge, simplifies to (1 − u)(1 + 2u). -/
theorem curvature_ratio_over_slope_sq_for_linear_current (u : ℝ) (hu : 0 < u) :
    (1 - u) ^ 2 + 3 * u * (1 - u) * (3 - 2) = (1 - u) * (1 + 2 * u) := by
  ring

end IonFallAndPotentialCurvatureIn
